import Mathlib

/-!
# Derivatives in the lucky-electron model of transistor lifetime

In the lucky-electron model of an n-channel transistor, electrons cross a zone of length ℓ with uniform field E and mean free path laS, losing all kinetic energy at each collision; xS is a free-flight distance. Collisions above energy φ_i can ionise, feeding the substrate current; those above φ_it can create interface traps. With elementary charge q, uS = φ_i/(q·laS·E), mS = φ_it/φ_i and LS = ℓ/laS. The substrate-to-drain current ratio is r = AS·exp(−uS), where AS is LS times the ionisation probability above threshold; for electrons entering at rest, r = AS·(1 − uS/LS)·exp(−uS). Trap density grows with time tS at initial rate GS; NzS counts initially breakable bonds per unit area. Lifetime times drain current per channel width is proportional to exp(mS·uS/kS), where kS is the bias-independent ratio of mean free path times field for trap creation to that for ionisation.
-/

open Real

namespace DerivativesInTheLuckyElectronModel

/-- The probability exp(−xS/laS) of covering the distance xS without a collision has a derivative with respect to xS equal to minus that probability divided by the mean free path. -/
theorem free_flight_probability_decay_rate (xS laS : ℝ) (hxS : 0 < xS) (hlaS : 0 < laS) :
    deriv (fun xS ↦ exp ((-xS) / laS)) xS = (-exp ((-xS) / laS)) / laS := by
  have hder : HasDerivAt (fun xS ↦ exp ((-xS) / laS)) _ xS :=
    ((hasDerivAt_id' _).fun_neg.div_const laS).exp
  rw [hder.deriv]
  ring

/-- The trap density N = NzS·(1 − exp(−GS·tS/NzS)) satisfies dN/dtS = GS·(1 − N/NzS): its growth rate is the initial rate times the fraction of bonds still intact. -/
theorem saturating_trap_density_satisfies_rate_equation (GS NzS tS : ℝ) (hGS : 0 < GS) (hNzS : 0 < NzS) (htS : 0 < tS) :
    deriv (fun tS ↦ NzS * (1 - exp ((-GS) * tS / NzS))) tS = GS * (1 - NzS * (1 - exp ((-GS) * tS / NzS)) / NzS) := by
  have hder : HasDerivAt (fun tS ↦ NzS * (1 - exp ((-GS) * tS / NzS))) _ tS :=
    ((((hasDerivAt_id' _).const_mul (-GS)).div_const NzS).exp.const_sub 1).const_mul NzS
  rw [hder.deriv]
  field_simp
  ring

/-- The derivative of the lifetime exponent mS·uS/kS divided by the derivative of the logarithm of the current ratio AS·exp(−uS), both taken with respect to uS, equals −mS/kS. -/
theorem log_lifetime_to_log_current_ratio_slope (uS mS AS kS : ℝ) (huS : 0 < uS) (hmS : 0 < mS) (hAS : 0 < AS) (hkS : 0 < kS)
    (hne : deriv (fun uS ↦ log (AS * exp (-uS))) uS ≠ 0) :
    deriv (fun uS ↦ mS * uS / kS) uS / deriv (fun uS ↦ log (AS * exp (-uS))) uS = (-mS) / kS := by
  have hder1 : HasDerivAt (fun uS ↦ mS * uS / kS) _ uS :=
    ((hasDerivAt_id' _).const_mul mS).div_const kS
  have hder2 : HasDerivAt (fun uS ↦ log (AS * exp (-uS))) _ uS :=
    ((hasDerivAt_id' _).fun_neg.exp.const_mul AS).log (by positivity)
  rw [hder1.deriv, hder2.deriv]
  field_simp

/-- For electrons entering the zone at rest, the scaled current ratio r/AS = (1 − uS/LS)·exp(−uS) has the derivative −(LS − uS + 1)·exp(−uS)/LS with respect to uS. -/
theorem current_ratio_derivative_for_entry_at_rest (uS LS : ℝ) (huS : 0 < uS) (hLS : 0 < LS) :
    deriv (fun uS ↦ (1 - uS / LS) * exp (-uS)) uS = (-(LS - uS + 1)) * exp (-uS) / LS := by
  have hder : HasDerivAt (fun uS ↦ (1 - uS / LS) * exp (-uS)) _ uS :=
    (((hasDerivAt_id' _).div_const LS).const_sub 1).fun_mul (hasDerivAt_id' _).fun_neg.exp
  rw [hder.deriv]
  field_simp
  ring

end DerivativesInTheLuckyElectronModel
